import Mathlib

/-!
# Ammonia diffusing against a purge flow towards an acid trap

Ammonia diffuses along a duct against a nitrogen purge, from an exhaust to a trap that absorbs it completely. The state is steady; ammonia is a trace, uniform over each cross section, obeys Fick's law and is not lost on the way. Its mole fraction y satisfies ACD·dy/dz − Ny = Φ, with area A, total molar concentration C, diffusivity D, molar purge flow N and leak Φ towards the trap.

The first theorem takes the special case ACD = g(1 + z)², lengths being dimensionless: z is the distance from the trap, g is ACD at the trap, l the duct length, q the purge flow N, Y the mole fraction at the exhaust, and prof is y(z). In the second, v is B = N∫dz/(ACD), integrated over the duct; v/(eᵛ − 1) is the factor by which the purge suppresses the leak.
-/

open Real

namespace AmmoniaDiffusingAgainstAPurgeFlow

/-- For a duct with ACD = g(1 + z)², the profile y(z) = Y(exp(s) − 1)/(exp(B) − 1), with s = qz/(g(1 + z)) and B = ql/(g(1 + l)), satisfies the steady balance ACD·dy/dz − qy = Φ at z > 0. The leak is Φ = qY/(exp(B) − 1), independent of z. -/
theorem profile_satisfies_ammonia_balance_for_quadratic_acd (z g q l Y prof : ℝ) (hz : 0 < z) (hg : 0 < g) (hq : 0 < q) (hl : 0 < l) (hY : 0 < Y)
    (hne : exp (q * l / (g * (1 + l))) - 1 ≠ 0)
    (eprof : prof = Y * (exp (q * z / (g * (1 + z))) - 1) / (exp (q * l / (g * (1 + l))) - 1)) :
    g * (1 + z) ^ 2 * deriv (fun z ↦ Y * (exp (q * z / (g * (1 + z))) - 1) / (exp (q * l / (g * (1 + l))) - 1)) z - q * prof = q * Y / (exp (q * l / (g * (1 + l))) - 1) := by
  subst eprof
  have hder : HasDerivAt (fun z ↦ Y * (exp (q * z / (g * (1 + z))) - 1) / (exp (q * l / (g * (1 + l))) - 1)) _ z :=
    (((((hasDerivAt_id' _).const_mul q).fun_div (((hasDerivAt_id' _).const_add 1).const_mul g) (by positivity)).exp.sub_const 1).const_mul Y).div_const (exp (q * l / (g * (1 + l))) - 1)
  rw [hder.deriv]
  field_simp
  ring

/-- For v > 0, the derivative of the suppression factor v/(eᵛ − 1) with respect to v is (eᵛ(1 − v) − 1)/(eᵛ − 1)². -/
theorem derivative_of_leak_suppression_factor (v : ℝ) (hv : 0 < v) (hne : exp v - 1 ≠ 0) (hne1 : (exp v - 1) ^ 2 ≠ 0) :
    deriv (fun v ↦ v / (exp v - 1)) v = (exp v * (1 - v) - 1) / (exp v - 1) ^ 2 := by
  have hder : HasDerivAt (fun v ↦ v / (exp v - 1)) _ v :=
    (hasDerivAt_id' _).fun_div ((hasDerivAt_id' _).exp.sub_const 1) hne
  rw [hder.deriv]
  ring

end AmmoniaDiffusingAgainstAPurgeFlow
